import Mathlib

/-!
# Level shifts of a degenerate bend in the Hénon–Heiles model with a quartic term

A doubly degenerate bend, with dimensionless polar coordinates ρ and φ, is modelled as an isotropic harmonic oscillator. A Van Vleck contact transformation treats the Hénon–Heiles term H₁ = (κ/3)ρ³cos 3φ to second order and the quartic term H₂ = ηρ⁴ to first order. In circular ladder operators, H₁ = (κ/6)(A₊† + A₋)³ + adjoint. Each monomial shifts a level by its squared matrix element divided by the initial minus the intermediate energy. These contributions and the diagonal element of ρ⁴ are taken as given; the theorems sum them algebraically.

The symbols n1 and n2 are the circular quantum numbers n₊ and n₋, vs is v = n₊ + n₋, and ls is the vibrational angular momentum quantum number l = n₊ − n₋. The energies ks, es and ws are κ, η and the vibrational quantum ħω. All variables are taken as positive reals.
-/

open Real

namespace LevelShiftsOfADegenerateBend

/-- In units of κ²/(36ħω), the second-order contributions of A₊†³ and A₊³ add to −(3n₊² + 3n₊ + 2). -/
theorem cubic_contributions_of_three_quantum_terms (n1 : ℝ) (hn1 : 0 < n1) :
    (-(n1 + 1)) * (n1 + 2) * (n1 + 3) / 3 + n1 * (n1 - 1) * (n1 - 2) / 3 = -(3 * n1 ^ 2 + 3 * n1 + 2) := by
  ring

/-- In units of κ²/(36ħω), the second-order contributions of 3A₊†²A₋ and 3A₊²A₋† add to 9(n₊² − n₊ − 4n₊n₋ − 2n₋). -/
theorem cubic_contributions_of_mixed_terms (n1 n2 : ℝ) (hn1 : 0 < n1) (hn2 : 0 < n2) :
    (-9) * (n1 + 1) * (n1 + 2) * n2 + 9 * n1 * (n1 - 1) * (n2 + 1) = 9 * (n1 ^ 2 - n1 - 4 * n1 * n2 - 2 * n2) := by
  ring

/-- The two pair sums and their counterparts with n₊ and n₋ exchanged add to 6(n₊² + n₋²) − 72n₊n₋ − 30(n₊ + n₋) − 4, the cubic term's shift in units of κ²/(36ħω). -/
theorem sum_of_all_cubic_contributions (n1 n2 : ℝ) (hn1 : 0 < n1) (hn2 : 0 < n2) :
    (-(3 * n1 ^ 2 + 3 * n1 + 2)) - (3 * n2 ^ 2 + 3 * n2 + 2) + 9 * (n1 ^ 2 - n1 - 4 * n1 * n2 - 2 * n2) + 9 * (n2 ^ 2 - n2 - 4 * n1 * n2 - 2 * n1) = 6 * (n1 ^ 2 + n2 ^ 2) - 72 * n1 * n2 - 30 * (n1 + n2) - 4 := by
  ring

/-- With v = n₊ + n₋ and l = n₊ − n₋, the cubic term's shift in units of κ²/(36ħω) equals −15(v + 1)² + 21l² + 11. -/
theorem cubic_shift_in_terms_of_v_and_l (n1 n2 : ℝ) (hn1 : 0 < n1) (hn2 : 0 < n2) :
    6 * (n1 ^ 2 + n2 ^ 2) - 72 * n1 * n2 - 30 * (n1 + n2) - 4 = (-15) * (n1 + n2 + 1) ^ 2 + 21 * (n1 - n2) ^ 2 + 11 := by
  ring

/-- The quartic term's shift in units of η, (v + 1)² + n₊n₋ + (n₊ + 1)(n₋ + 1), equals [3(v + 1)² − l² + 1]/2, where v = n₊ + n₋ and l = n₊ − n₋. -/
theorem quartic_shift_in_terms_of_v_and_l (n1 n2 : ℝ) (hn1 : 0 < n1) (hn2 : 0 < n2) :
    (n1 + n2 + 1) ^ 2 + n1 * n2 + (n1 + 1) * (n2 + 1) = (3 * (n1 + n2 + 1) ^ 2 - (n1 - n2) ^ 2 + 1) / 2 := by
  ring

/-- The cubic and quartic shifts add to χ(v + 1)² + gl² + G₀, with χ = 3η/2 − 5κ²/(12ħω), g = 7κ²/(12ħω) − η/2 and G₀ = η/2 + 11κ²/(36ħω). -/
theorem total_shift_in_terms_of_anharmonic_constants (ks es ws vs ls : ℝ) (hks : 0 < ks) (hes : 0 < es) (hws : 0 < ws) (hvs : 0 < vs)
    (hls : 0 < ls) :
    ks ^ 2 / (36 * ws) * ((-15) * (vs + 1) ^ 2 + 21 * ls ^ 2 + 11) + es * (3 * (vs + 1) ^ 2 - ls ^ 2 + 1) / 2 = (3 * es / 2 - 5 * ks ^ 2 / (12 * ws)) * (vs + 1) ^ 2 + (7 * ks ^ 2 / (12 * ws) - es / 2) * ls ^ 2 + es / 2 + 11 * ks ^ 2 / (36 * ws) := by
  ring

end LevelShiftsOfADegenerateBend
